import Mathlib

/-!
# Space-charge limit of a mixed hydrogen ion beam

Ions cross a planar gap of width d and voltage V in steady, collisionless, nonrelativistic, electron-free flow, each species carrying a fixed current fraction. J₀ is the space-charge-limited current density for ions starting at rest.

In the Poisson theorem, x is the potential drop from the entrance divided by V, r = J/J₀ is the normalized current density, and a is the entrance field in units of V/d.

In the mixture theorems, H⁺ is mixed with one singly charged molecular hydrogen ion, and r = √(molecular ion mass/proton mass). With molecular current fraction f, J₀/J₁ = 1/(1+(r−1)f), where J₁ is the limit for pure H⁺. There x is f (small admixture) or 1−f (large admixture).

Finally, eta = U/V, where U is the launch energy per unit charge, common to all species.
-/

open Real

namespace SpaceChargeLimitOfAMixed

/-- For positive x, r and a, half the derivative of the squared normalized field a² + (16/9)r√x with respect to the normalized potential x equals 4r/(9√x), the space-charge term of Poisson's equation. -/
theorem half_derivative_of_squared_field_eq_poisson_source (x r a : ℝ) (hx : 0 < x) (hr : 0 < r) (ha : 0 < a) :
    deriv (fun x ↦ a ^ 2 + 16 / 9 * r * √x) x / 2 = 4 * r / (9 * √x) := by
  have hder : HasDerivAt (fun x ↦ a ^ 2 + 16 / 9 * r * √x) _ x :=
    (((hasDerivAt_id' _).sqrt (by positivity)).const_mul (16 / 9 * r)).const_add (a ^ 2)
  rw [hder.deriv]
  ring

/-- As a function of the molecular current fraction x, the ratio J₀/J₁ = 1/(1 + (r − 1)x) has slope −(r − 1) at x = 0, the pure H⁺ beam. -/
theorem current_limit_slope_at_small_admixture (r : ℝ) (hr : 0 < r) (hne : 1 + (r - 1) * 0 ≠ 0) :
    deriv (fun x ↦ 1 / (1 + (r - 1) * x)) 0 = -(r - 1) := by
  have hder : HasDerivAt (fun x ↦ 1 / (1 + (r - 1) * x)) _ 0 :=
    (hasDerivAt_const _ 1).fun_div (((hasDerivAt_id' _).const_mul (r - 1)).const_add 1) (by positivity)
  rw [hder.deriv]
  ring

/-- As a function of the H⁺ current fraction x, the ratio J₀/J₁ = 1/(1 + (r − 1)(1 − x)) has slope (1 − 1/r)/r at x = 0, the pure molecular beam. -/
theorem current_limit_slope_at_large_admixture (r : ℝ) (hr : 0 < r) (hne : 1 + (r - 1) * (1 - 0) ≠ 0) :
    deriv (fun x ↦ 1 / (1 + (r - 1) * (1 - x))) 0 = (1 - 1 / r) / r := by
  have hder : HasDerivAt (fun x ↦ 1 / (1 + (r - 1) * (1 - x))) _ 0 :=
    (hasDerivAt_const _ 1).fun_div ((((hasDerivAt_id' _).const_sub 1).const_mul (r - 1)).const_add 1) (by positivity)
  rw [hder.deriv]
  field_simp
  ring

/-- At the molecular current fraction f = 1/(1 + r), the molecular ion's share of the space charge in the mixture, rf/(1 + (r − 1)f), equals one half. -/
theorem space_charge_share_eq_half_at_crossover (r : ℝ) (hr : 0 < r) (hne : 1 + (r - 1) * (1 / (1 + r)) ≠ 0) :
    r * (1 / (1 + r)) / (1 + (r - 1) * (1 / (1 + r))) = 1 / 2 := by
  grind

/-- For eta > 0, the product (√(1 + eta) − √eta)(√(1 + eta) + 2√eta)², which is the expression for J/J₀ with launch energy at zero entrance field, equals (√(1 + eta))³ − (√eta)³ + 3√eta. -/
theorem launch_energy_factor_product_eq_expanded_form (eta : ℝ) (heta : 0 < eta) :
    (√(1 + eta) - √eta) * (√(1 + eta) + 2 * √eta) ^ 2 = (√(1 + eta)) ^ 3 - (√eta) ^ 3 + 3 * √eta := by
  grind

end SpaceChargeLimitOfAMixed
